import Mathlib

/-!
# Energy per electron–hole pair with one- and two-photon absorption

Light of intensity Ji and photon energy hn = hν, above the band gap, creates electron–hole pairs in a semiconductor. Per unit length the intensity falls by a1·Ji + b1·Ji², where a1 and b1 are the constant one- and two-photon absorption coefficients; this is the power absorbed per unit volume. Each absorption event creates one pair, so the generation rate per unit volume is a1·Ji/hn + b1·Ji²/(2·hn). With x = b1·Ji/a1, two-photon events supply the share y = x/(2 + x) of the pairs.

Assume constant intensity, parabolic bands and nondegenerate carriers that thermalise without losing energy or pairs. The energy per pair minus the gap is then 3kTₑ, with k Boltzmann's constant and Tₑ the carrier temperature. The expression 2x/(2 + x)² is the sensitivity dTₑ/d(ln Ji) in units of hn/(3k). The theorems prove two algebraic steps within this model.
-/

open Real

namespace EnergyPerElectronHolePairWith

/-- For positive a1, b1, Ji and hn, the absorbed power density divided by the pair generation rate equals hn·(1 + x/(2 + x)), where x = b1·Ji/a1. -/
theorem absorbed_energy_per_pair (a1 b1 Ji hn : ℝ) (ha1 : 0 < a1) (hb1 : 0 < b1) (hJi : 0 < Ji) (hhn : 0 < hn) :
    (a1 * Ji + b1 * Ji ^ 2) / (a1 * Ji / hn + b1 * Ji ^ 2 / (2 * hn)) = hn * (1 + b1 * Ji / a1 / (2 + b1 * Ji / a1)) := by
  field_simp
  ring

/-- For x > 0, one quarter minus the dimensionless temperature sensitivity 2x/(2 + x)² equals the square (2 − x)²/(4(2 + x)²). -/
theorem quarter_minus_temperature_sensitivity_eq_square (x : ℝ) (hx : 0 < x) :
    1 / 4 - 2 * x / (2 + x) ^ 2 = (2 - x) ^ 2 / (4 * (2 + x) ^ 2) := by
  field_simp
  ring

end EnergyPerElectronHolePairWith
